import Mathlib

/-!
# Phosphine escape through an oxidising slurry film

An InP wafer emits phosphine into an oxidising slurry film of constant thickness H. The dissolved phosphine diffuses by Fick's law with coefficient D and is destroyed with first-order rate constant k. The state is steady and uniform along the wafer, and the liquid does not move across the film. Jw is the net flux per unit area emitted by the wafer.

At the free surface, a perfect gas sweep holds the concentration at zero. With a finite sweep, the flux into the gas is instead kap times the concentration there, where kap is the transfer coefficient.

In the two theorems on concentration profiles, x is the distance from the wafer, and fluxes are positive towards the free surface. In the theorem on the escaping fraction, x is the dimensionless film thickness √(k/D)·H, and 1/cosh x is the fraction of the emitted phosphine that escapes under a perfect sweep.
-/

open Real

namespace PhosphineEscapeThroughAnOxidisingSlurry

/-- For the concentration profile under a perfect sweep, the diffusive flux at the wafer equals the emitted flux Jw. -/
theorem flux_at_wafer_eq_emitted_flux (H D k Jw : ℝ) (hH : 0 < H) (hD : 0 < D) (hk : 0 < k) (hJw : 0 < Jw) :
    (-D) * deriv (fun x ↦ Jw * sinh (√(k / D) * (H - x)) / (D * √(k / D) * cosh (√(k / D) * H))) 0 = Jw := by
  have hder : HasDerivAt (fun x ↦ Jw * sinh (√(k / D) * (H - x)) / (D * √(k / D) * cosh (√(k / D) * H))) _ 0 :=
    ((((hasDerivAt_id' _).const_sub H).const_mul (√(k / D))).sinh.const_mul Jw).div_const (D * √(k / D) * cosh (√(k / D) * H))
  rw [hder.deriv]
  field_simp
  ring

/-- For the concentration profile under a finite sweep, scaled to its value at the free surface, the diffusive flux at the free surface equals kap times the concentration there. -/
theorem flux_at_free_surface_eq_transfer_coefficient_mul_concentration (H D k kap : ℝ) (hH : 0 < H) (hD : 0 < D) (hk : 0 < k) (hkap : 0 < kap) :
    (-D) * deriv (fun x ↦ cosh (√(k / D) * (H - x)) + kap / (D * √(k / D)) * sinh (√(k / D) * (H - x))) H = kap * (cosh (√(k / D) * (H - H)) + kap / (D * √(k / D)) * sinh (√(k / D) * (H - H))) := by
  have hder : HasDerivAt (fun x ↦ cosh (√(k / D) * (H - x)) + kap / (D * √(k / D)) * sinh (√(k / D) * (H - x))) _ H :=
    (((hasDerivAt_id' _).const_sub H).const_mul (√(k / D))).cosh.fun_add ((((hasDerivAt_id' _).const_sub H).const_mul (√(k / D))).sinh.const_mul (kap / (D * √(k / D))))
  rw [hder.deriv]
  simp only [Real.sinh_eq, Real.cosh_eq, Real.tanh_eq_sinh_div_cosh]
  field_simp
  ring

/-- The logarithmic sensitivity d ln f / d ln x of the escaping fraction f = 1/cosh x to the dimensionless film thickness x equals −x tanh x. -/
theorem log_sensitivity_of_escaping_fraction_to_thickness (x : ℝ) (hx : 0 < x) :
    x * deriv (fun x ↦ log (1 / cosh x)) x = (-x) * tanh x := by
  have hder : HasDerivAt (fun x ↦ log (1 / cosh x)) _ x :=
    ((hasDerivAt_const _ 1).fun_div (hasDerivAt_id' _).cosh (by positivity)).log (by positivity)
  rw [hder.deriv]
  simp only [Real.sinh_eq, Real.cosh_eq, Real.tanh_eq_sinh_div_cosh]
  field_simp
  ring

end PhosphineEscapeThroughAnOxidisingSlurry
